import Mathlib

/-!
# Total metal vapour pressure over a condensed halide: variance of the halogen number and slope

At fixed temperature, a pure condensed halide MXₘ is in equilibrium with halogen X₂ and ideal vapours MXₙ. The partial pressure of MXₙ is proportional to p(X₂)^((n − m)/2). The total metal pressure P is the sum of these partial pressures, all in units of the standard pressure. Means ⟨…⟩ weight each vapour by its share of P.

In the first theorem, w1, w2 and w4 are the partial pressures of vapours with n = 1, 2 and 4.

In the second, the vapours have n = m − 1, m and m + 1. Here x = ln[p(X₂)/p*], where p* is the halogen pressure at which the two outer vapours have equal partial pressures, qq is that common value, and ww is the constant partial pressure of MXₘ vapour. Thus P = ww + 2·qq·cosh(x/2).
-/

open Real

namespace TotalMetalVapourPressureOverA

/-- For three vapours with halogen numbers 1, 2 and 4 and positive partial pressures, the sum over the three pairs of the product of their shares of P and the squared difference of their halogen numbers equals the variance ⟨n²⟩ − ⟨n⟩². -/
theorem pair_sum_eq_halogen_number_variance_for_n_1_2_4 (w1 w2 w4 : ℝ) (hw1 : 0 < w1) (hw2 : 0 < w2) (hw4 : 0 < w4) :
    (w1 * w2 * (1 - 2) ^ 2 + w1 * w4 * (1 - 4) ^ 2 + w2 * w4 * (2 - 4) ^ 2) / (w1 + w2 + w4) ^ 2 = (w1 + 4 * w2 + 16 * w4) / (w1 + w2 + w4) - ((w1 + 2 * w2 + 4 * w4) / (w1 + w2 + w4)) ^ 2 := by
  field_simp
  ring

/-- For the total metal pressure P = ww + 2·qq·cosh(x/2), with ww and qq positive, the derivative of ln P with respect to x is qq·sinh(x/2)/P. -/
theorem slope_of_log_total_pressure_for_three_neighbouring_vapours (x qq ww : ℝ) (hqq : 0 < qq) (hww : 0 < ww) :
    deriv (fun x ↦ log (ww + 2 * qq * cosh (x / 2))) x = qq * sinh (x / 2) / (ww + 2 * qq * cosh (x / 2)) := by
  have hder : HasDerivAt (fun x ↦ log (ww + 2 * qq * cosh (x / 2))) _ x :=
    ((((hasDerivAt_id' _).div_const 2).cosh.const_mul (2 * qq)).const_add ww).log (by positivity)
  rw [hder.deriv]
  ring

end TotalMetalVapourPressureOverA
